import Mathlib

/-!
# Level offset, charge transfer and gating of a molecule on a metal

A molecular level with g spin-orbitals exchanges electrons with a metal. In the theorems with w, the temperature is zero and the level is a Lorentzian of full width Gam. Its energy minus the Fermi level is w, and Dw is its density of states at the Fermi level, summed over spin. In mean field the level rises by U per added electron, counted from the neutral occupation N0. The offset from the Fermi level before any charge transfer is y, and b is the mixing parameter of an iteration for w.

In the theorems with capacitances, the molecule couples through Cg to a gate at potential Vg and through Cs to grounded electrodes. Its potential is phi, it holds n excess electrons, q is the elementary charge, and Dq is the level's density of states at the Fermi level.
-/

open Real

namespace LevelOffsetChargeTransferAndGating

/-- The occupation of the Lorentzian level falls with its offset w from the Fermi level at the rate Dw, the density of states at the Fermi level. -/
theorem neg_deriv_occupation_eq_density_of_states (w g Gam Dw : ℝ) (hg : 0 < g) (hGam : 0 < Gam) (hne : w ^ 2 + (Gam / 2) ^ 2 ≠ 0)
    (eDw : Dw = g / π * (Gam / 2) / (w ^ 2 + (Gam / 2) ^ 2)) :
    -deriv (fun w ↦ g / 2 - g / π * arctan (2 * w / Gam)) w = Dw := by
  subst eDw
  have hder : HasDerivAt (fun w ↦ g / 2 - g / π * arctan (2 * w / Gam)) _ w :=
    ((((hasDerivAt_id' _).const_mul 2).div_const Gam).arctan.const_mul (g / π)).const_sub (g / 2)
  rw [hder.deriv]
  field_simp
  ring

/-- The bare offset, written as a function of the true offset w through the mean-field relation, has the derivative 1 + U·Dw. -/
theorem deriv_bare_offset_wrt_true_offset (w U g Gam N0 Dw : ℝ) (hU : 0 < U) (hg : 0 < g) (hGam : 0 < Gam) (hN0 : 0 < N0)
    (hne : w ^ 2 + (Gam / 2) ^ 2 ≠ 0)
    (eDw : Dw = g / π * (Gam / 2) / (w ^ 2 + (Gam / 2) ^ 2)) :
    deriv (fun w ↦ w - U * (g / 2 - g / π * arctan (2 * w / Gam) - N0)) w = 1 + U * Dw := by
  subst eDw
  have hder : HasDerivAt (fun w ↦ w - U * (g / 2 - g / π * arctan (2 * w / Gam) - N0)) _ w :=
    (hasDerivAt_id' _).fun_sub (((((((hasDerivAt_id' _).const_mul 2).div_const Gam).arctan.const_mul (g / π)).const_sub (g / 2)).sub_const N0).const_mul U)
  rw [hder.deriv]
  field_simp
  ring

/-- With the potential phi = (Cg·Vg − q·n)/(Cg + Cs), the charges on the gate capacitance and on the electrode capacitance add up to the excess charge −q·n of the molecule. -/
theorem molecule_potential_satisfies_charge_balance (Cg Cs Vg q n phi : ℝ) (hCg : 0 < Cg) (hCs : 0 < Cs) (hVg : 0 < Vg) (hq : 0 < q)
    (hn : 0 < n) (ephi : phi = (Cg * Vg - q * n) / (Cg + Cs)) :
    Cg * (phi - Vg) + Cs * phi = (-q) * n := by
  subst ephi
  field_simp
  ring

/-- The capacitance ratio Cg/(Cg + Cs), divided by 1 + U·Dq with U = q²/(Cg + Cs), equals Cg/(Cg + Cs + q²·Dq). In this form of the gate efficiency, q²·Dq is added to the capacitances like a further one in parallel. -/
theorem gate_efficiency_eq_capacitance_ratio (Cg Cs q Dq : ℝ) (hCg : 0 < Cg) (hCs : 0 < Cs) (hq : 0 < q) (hDq : 0 < Dq) :
    Cg / (Cg + Cs) / (1 + q ^ 2 / (Cg + Cs) * Dq) = Cg / (Cg + Cs + q ^ 2 * Dq) := by
  field_simp

/-- One step of the iteration with mixing parameter b, as a function of the current offset w, has the derivative 1 − b·(1 + U·Dw). -/
theorem deriv_mixing_iteration_step (w U g Gam b y N0 Dw : ℝ) (hU : 0 < U) (hg : 0 < g) (hGam : 0 < Gam) (hb : 0 < b)
    (hy : 0 < y) (hN0 : 0 < N0) (hne : w ^ 2 + (Gam / 2) ^ 2 ≠ 0)
    (eDw : Dw = g / π * (Gam / 2) / (w ^ 2 + (Gam / 2) ^ 2)) :
    deriv (fun w ↦ (1 - b) * w + b * (y + U * (g / 2 - g / π * arctan (2 * w / Gam) - N0))) w = 1 - b * (1 + U * Dw) := by
  subst eDw
  have hder : HasDerivAt (fun w ↦ (1 - b) * w + b * (y + U * (g / 2 - g / π * arctan (2 * w / Gam) - N0))) _ w :=
    ((hasDerivAt_id' _).const_mul (1 - b)).fun_add (((((((((hasDerivAt_id' _).const_mul 2).div_const Gam).arctan.const_mul (g / π)).const_sub (g / 2)).sub_const N0).const_mul U).const_add y).const_mul b)
  rw [hder.deriv]
  field_simp
  ring

end LevelOffsetChargeTransferAndGating
